import Mathlib

/-!
# Förster transfer between point dipoles: the integrand of the rate

An excited donor transfers energy to an acceptor at distance Rr in a transparent medium of refractive index nn. The premises are the golden rule, the Condon approximation and point-dipole coupling V = kk·μ_D·μ_A/(4π·ep·nn²·Rr³), with transition dipoles μ_D, μ_A and orientation factor kk (κ, not its square). The rate is (2π/hb²)·V²·∫S_D·S_A dω, with unit-area line shapes S_D, S_A. The electric-dipole formulas for emission and absorption give μ_D²·S_D = 3π·ep·hb·cc³·Qq·fq/(tt·nn·om³) and μ_A²·S_A = 3·nn·ep·hb·cc·sg/(π·om).

Here hb is ħ, ep the vacuum permittivity, cc the vacuum speed of light and om the angular frequency ω. Qq and tt are the donor's fluorescence quantum yield and lifetime without acceptor, and fq is its unit-area photon emission spectrum per angular frequency. The acceptor's absorption cross-section is sg = ln10·ε_A/N_A, with molar decadic absorption coefficient ε_A and Avogadro constant N_A. Units are SI; all variables, including kk, are taken positive.
-/

open Real

namespace FRsterTransferBetweenPointDipoles

/-- With the point-dipole coupling and the emission and absorption formulas inserted, the golden-rule integrand at angular frequency om equals 9·kk²·Qq·cc⁴·fq·sg/(8π·nn⁴·tt·Rr⁶·om⁴), in which ħ and the vacuum permittivity have cancelled. -/
theorem golden_rule_integrand_in_terms_of_spectra (hb ep cc nn om Rr sg fq Qq tt kk : ℝ) (hhb : 0 < hb) (hep : 0 < ep) (hcc : 0 < cc)
    (hnn : 0 < nn) (hom : 0 < om) (hRr : 0 < Rr) (hsg : 0 < sg) (hfq : 0 < fq) (hQq : 0 < Qq)
    (htt : 0 < tt) (hkk : 0 < kk) :
    2 * π / hb ^ 2 * (kk / (4 * π * ep * nn ^ 2 * Rr ^ 3)) ^ 2 * (3 * π * ep * hb * cc ^ 3 * Qq * fq / (tt * nn * om ^ 3)) * (3 * nn * ep * hb * cc * sg / (π * om)) = 9 * kk ^ 2 * Qq * cc ^ 4 * fq * sg / (8 * π * nn ^ 4 * tt * Rr ^ 6 * om ^ 4) := by
  field_simp
  ring

/-- Written with the vacuum wavelength λ = 2π·cc/om, the point-dipole transfer rate per unit angular frequency equals 9·kk²·Qq·fq·sg·λ⁴/(128π⁵·nn⁴·tt·Rr⁶). -/
theorem rate_integrand_in_terms_of_vacuum_wavelength (cc nn om Rr sg fq Qq tt kk : ℝ) (hcc : 0 < cc) (hnn : 0 < nn) (hom : 0 < om)
    (hRr : 0 < Rr) (hsg : 0 < sg) (hfq : 0 < fq) (hQq : 0 < Qq) (htt : 0 < tt) (hkk : 0 < kk) :
    9 * kk ^ 2 * Qq * cc ^ 4 * fq * sg / (8 * π * nn ^ 4 * tt * Rr ^ 6 * om ^ 4) = 9 * kk ^ 2 * Qq * fq * sg * (2 * π * cc / om) ^ 4 / (128 * π ^ 5 * nn ^ 4 * tt * Rr ^ 6) := by
  field_simp
  ring

end FRsterTransferBetweenPointDipoles
